import Mathlib

/-!
# Capillary levelling of a molten film: inertia number and surface values of the ripple mode

Surface tension gs levels a shallow ripple of wavenumber k on an incompressible Newtonian film (mean thickness hh, density rh, dynamic viscosity et) on a rigid no-slip substrate, without gravity or surface shear. In the viscous lubrication limit, Us = gs·hh³·k³/et is the horizontal velocity scale and G0s = gs·hh³·k⁴/(3·et) the amplitude decay rate.

With finite wavelength and inertia, a linearised mode decaying at rate Γ has vertical velocity profile W(Z), where Z is height divided by hh. The kinematic surface condition is W(1)=1. Define Kk=k·hh, S=rh·hh²·Γ/et, Qq²=Kk²−S and Ms=Kk²+Qq². Expanding in Kk² and S gives W≈W₀+W₁. Without expansion, W=V/V(1), where V=T₂f₁−T₁f₂ combines f₁=cosh(Kk·Z)−cosh(Qq·Z) and f₂=sinh(Kk·Z)/Kk−sinh(Qq·Z)/Qq. Their surface shear terms are T₁=2Kk²·cosh(Kk)−Ms·cosh(Qq) and T₂=2Kk·sinh(Kk)−Ms·sinh(Qq)/Qq. Aa abbreviates sinh(Kk)·cosh(Qq)/Kk−cosh(Kk)·sinh(Qq)/Qq.
-/

open Real

namespace CapillaryLevellingOfAMoltenFilm

/-- The ratio of the inertial to the viscous force scale, rh·k·Us·hh²/et, equals three times the product of the levelling rate G0s and the momentum diffusion time rh·hh²/et. -/
theorem inertial_to_viscous_ratio_eq_three_mul_rate_mul_diffusion_time (k hh gs et rh G0s Us : ℝ) (hk : 0 < k) (hhh : 0 < hh) (hgs : 0 < gs) (het : 0 < et)
    (hrh : 0 < rh) (eG0s : G0s = gs * hh ^ 3 * k ^ 4 / (3 * et))
    (eUs : Us = gs * hh ^ 3 * k ^ 3 / et) :
    rh * k * Us * hh ^ 2 / et = 3 * G0s * rh * hh ^ 2 / et := by
  subst eUs eG0s
  ring

/-- The levelling rate G0s times the momentum diffusion time rh·hh²/et equals the dimensionless inertia number rh·gs·hh⁵·k⁴/(3·et²). -/
theorem levelling_rate_mul_diffusion_time_eq_inertia_number (k hh gs et rh G0s : ℝ) (hk : 0 < k) (hhh : 0 < hh) (hgs : 0 < gs) (het : 0 < et)
    (hrh : 0 < rh) (eG0s : G0s = gs * hh ^ 3 * k ^ 4 / (3 * et)) :
    G0s * rh * hh ^ 2 / et = rh * gs * hh ^ 5 * k ^ 4 / (3 * et ^ 2) := by
  subst eG0s
  ring

/-- The zeroth-order profile W₀ = (3Z² − Z³)/2 and its first-order correction W₁ = Ms·(Z⁴/8 − Z⁵/40) + (Ms/10 + Kk²/4)·Z² − (Ms/5 + Kk²/4)·Z³ sum to 1 at the surface Z = 1. -/
theorem first_order_profile_satisfies_kinematic_condition (Kk Ms : ℝ) (hKk : 0 < Kk) (hMs : 0 < Ms) :
    (3 * 1 ^ 2 - 1 ^ 3) / 2 + (Ms * (1 ^ 4 / 8 - 1 ^ 5 / 40) + (Ms / 10 + Kk ^ 2 / 4) * 1 ^ 2 - (Ms / 5 + Kk ^ 2 / 4) * 1 ^ 3) = 1 := by
  ring

end CapillaryLevellingOfAMoltenFilm
